import Mathlib

/-!
# The non-evaporating film on a heated wall: identities of a two-level model

A flat liquid film on a slightly superheated, attracting wall evaporates down to a thickness d₀. In a two-level model, a molecule is either at the film top (enthalpy −us0 relative to bulk liquid, weight 1) or in the vapour (enthalpy En, weight g). En is the latent heat per molecule, us0 the wall's extra binding, k Boltzmann's constant, T the film surface temperature, T0 the bulk saturation temperature at the fixed vapour pressure. En and g are temperature-independent; bulk coexistence gives ln g = En/(k·T0). Detailed balance makes the evaporation-to-condensation ratio g·exp(−(En + us0)/(k·T)).

X is the thickness divided by d₀. B is the film's thermal resistance at d₀ divided by the summed liquid–vapour interface and wall resistances. With us0 ∝ X⁻³, steady conduction and linearised kinetics, τ₀·dX/dt = −(1 − X⁻³)/(1 + B·X), with time t and time scale τ₀.
-/

open Real

namespace TheNonEvaporatingFilmOnA

/-- With ln g = En/(k·T0), the chemical potential of the film, −us0, minus that of the vapour, En − k·T·ln g, equals En·(T − T0)/T0 − us0. -/
theorem film_vapour_chemical_potential_difference (En k T T0 us0 : ℝ) (hEn : 0 < En) (hk : 0 < k) (hT : 0 < T) (hT0 : 0 < T0)
    (hus0 : 0 < us0) :
    (-us0) - (En - k * T * En / (k * T0)) = En * (T - T0) / T0 - us0 := by
  field_simp
  ring

/-- The logarithm of the Boltzmann ratio of the two levels, En/(k·T0) − (En + us0)/(k·T), equals (En/(k·T0))·(T − Tₛ)/T, where Tₛ = T0·(1 + us0/En) is the saturation temperature of the film. -/
theorem log_boltzmann_ratio_in_terms_of_film_saturation_temperature (En k T T0 us0 : ℝ) (hEn : 0 < En) (hk : 0 < k) (hT : 0 < T) (hT0 : 0 < T0)
    (hus0 : 0 < us0) :
    En / (k * T0) - (En + us0) / (k * T) = En / (k * T0) * (T - T0 * (1 + us0 / En)) / T := by
  field_simp

/-- For X³ ≠ 1, the integrand X³·(1 + B·X)/(X³ − 1), which comes from separating variables in the thickness equation, equals the polynomial 1 + B·X plus the remainder (1 + B·X)/(X³ − 1). -/
theorem thinning_time_integrand_decomposition (B X : ℝ) (hB : 0 < B) (hX : 0 < X) (hne : X ^ 3 - 1 ≠ 0) :
    X ^ 3 * (1 + B * X) / (X ^ 3 - 1) = 1 + B * X + (1 + B * X) / (X ^ 3 - 1) := by
  field_simp
  ring

end TheNonEvaporatingFilmOnA
